import Mathlib

/-!
# Antimony diffusion in oxidised silicon: the interstitial share and its sensitivities

Antimony in intrinsic silicon diffuses through dilute pairs with interstitials and vacancies, in local equilibrium at uniform defect concentrations. ss and v are the interstitial and vacancy concentrations divided by their equilibrium values; ff is the interstitial share of antimony's equilibrium diffusivity. The ratio of its diffusivity under oxidation to that at equilibrium is Ee = ff·ss + (1−ff)·v.

Assuming constant ss and ss·v = 1 gives ff = (Ee·ss−1)/(ss²−1). For time-dependent concentrations, ss, v and Ee denote time averages, PP = ss·v, and ff = (Ee·ss−PP)/(ss²−PP).

A buried marker layer yields Ee = (y−z0)/(bb−z0). Here z0, bb and y are the variances (squared widths) of its depth profile as grown, after an inert equilibrium anneal, and after an oxidation of the same duration and temperature, respectively.
-/

open Real

namespace AntimonyDiffusionInOxidisedSiliconThe

/-- With the relative vacancy concentration equal to 1/ss, the diffusivity ratio minus one factors as (ss − 1)·(ff·(ss + 1) − 1)/ss. -/
theorem diffusivity_ratio_minus_one_factorization (ss ff : ℝ) (hss : 0 < ss) (hff : 0 < ff) :
    ff * ss + (1 - ff) / ss - 1 = (ss - 1) * (ff * (ss + 1) - 1) / ss := by
  field_simp
  ring

/-- The derivative of the diffusivity ratio Ee = (y − z0)/(bb − z0) with respect to the variance bb after the inert anneal is −Ee/(bb − z0). -/
theorem diffusivity_ratio_deriv_inert_variance (y z0 bb : ℝ) (hy : 0 < y) (hz0 : 0 < z0) (hbb : 0 < bb) (hne : bb - z0 ≠ 0) :
    deriv (fun bb ↦ (y - z0) / (bb - z0)) bb = (-((y - z0) / (bb - z0))) / (bb - z0) := by
  have hder : HasDerivAt (fun bb ↦ (y - z0) / (bb - z0)) _ bb :=
    (hasDerivAt_const _ (y - z0)).fun_div ((hasDerivAt_id' _).sub_const z0) hne
  rw [hder.deriv]
  field_simp
  ring

/-- The derivative of the diffusivity ratio Ee = (y − z0)/(bb − z0) with respect to the as-grown variance z0 is (Ee − 1)/(bb − z0). -/
theorem diffusivity_ratio_deriv_as_grown_variance (y z0 bb : ℝ) (hy : 0 < y) (hz0 : 0 < z0) (hbb : 0 < bb) (hne : bb - z0 ≠ 0) :
    deriv (fun z0 ↦ (y - z0) / (bb - z0)) z0 = ((y - z0) / (bb - z0) - 1) / (bb - z0) := by
  have hder : HasDerivAt (fun z0 ↦ (y - z0) / (bb - z0)) _ z0 :=
    ((hasDerivAt_id' _).const_sub y).fun_div ((hasDerivAt_id' _).const_sub bb) hne
  rw [hder.deriv]
  field_simp
  ring

/-- At fixed interstitial supersaturation ss, the derivative of the inferred interstitial share (Ee·ss − 1)/(ss² − 1) with respect to the diffusivity ratio Ee is ss/(ss² − 1). -/
theorem interstitial_share_deriv_diffusivity_ratio (ss Ee : ℝ) (hss : 0 < ss) (hEe : 0 < Ee) (hne : ss ^ 2 - 1 ≠ 0) :
    deriv (fun Ee ↦ (Ee * ss - 1) / (ss ^ 2 - 1)) Ee = ss / (ss ^ 2 - 1) := by
  have hder : HasDerivAt (fun Ee ↦ (Ee * ss - 1) / (ss ^ 2 - 1)) _ Ee :=
    (((hasDerivAt_id' _).mul_const ss).sub_const 1).div_const (ss ^ 2 - 1)
  rw [hder.deriv]
  ring

/-- At fixed diffusivity ratio Ee, the derivative of the inferred interstitial share (Ee·ss − 1)/(ss² − 1) with respect to the interstitial supersaturation ss is (2·ss − Ee·(ss² + 1))/(ss² − 1)². -/
theorem interstitial_share_deriv_supersaturation (ss Ee : ℝ) (hss : 0 < ss) (hEe : 0 < Ee) (hne : ss ^ 2 - 1 ≠ 0)
    (hne1 : (ss ^ 2 - 1) ^ 2 ≠ 0) :
    deriv (fun ss ↦ (Ee * ss - 1) / (ss ^ 2 - 1)) ss = (2 * ss - Ee * (ss ^ 2 + 1)) / (ss ^ 2 - 1) ^ 2 := by
  have hder : HasDerivAt (fun ss ↦ (Ee * ss - 1) / (ss ^ 2 - 1)) _ ss :=
    (((hasDerivAt_id' _).const_mul Ee).sub_const 1).fun_div (((hasDerivAt_id' _).fun_pow 2).sub_const 1) hne
  rw [hder.deriv]
  ring

/-- At fixed Ee and ss, the derivative of the inferred interstitial share (Ee·ss − PP)/(ss² − PP) with respect to the product PP of the time-averaged relative defect concentrations is −ss·(ss − Ee)/(ss² − PP)². -/
theorem interstitial_share_deriv_defect_product (ss Ee PP : ℝ) (hss : 0 < ss) (hEe : 0 < Ee) (hPP : 0 < PP) (hne : ss ^ 2 - PP ≠ 0)
    (hne1 : (ss ^ 2 - PP) ^ 2 ≠ 0) :
    deriv (fun PP ↦ (Ee * ss - PP) / (ss ^ 2 - PP)) PP = (-ss) * (ss - Ee) / (ss ^ 2 - PP) ^ 2 := by
  have hder : HasDerivAt (fun PP ↦ (Ee * ss - PP) / (ss ^ 2 - PP)) _ PP :=
    ((hasDerivAt_id' _).const_sub (Ee * ss)).fun_div ((hasDerivAt_id' _).const_sub (ss ^ 2)) hne
  rw [hder.deriv]
  ring

end AntimonyDiffusionInOxidisedSiliconThe
